import Mathlib

/-!
# Werner and isotropic states: eigenvalues, two-qubit projection and teleportation fidelity

Alice and Bob each hold a d-level system (d≥2, treated as real in the theorems). V is the swap, I the identity, and P the projector on the maximally entangled state Σⱼ|jj⟩/√d.

The Werner state with swap expectation fs = tr(ρV) is ρ = [(d−fs)·I + (d·fs−1)·V]/(d(d²−1)). Alice's reduced state is I/d, so the reduction operator ρ_A⊗I−ρ equals I/d−ρ.

The isotropic state with singlet fraction Fs = tr(ρP) is ρ = lam·I + pp·P, with lam = (1−Fs)/(d²−1) and pp = (d²·Fs−1)/(d²−1). Projecting both systems onto the span of |0⟩ and |1⟩ succeeds with probability 4·lam + 2·pp/d, whose closed form is called ss. Standard teleportation through this state turns a pure state |ψ⟩ into pp·|ψ⟩⟨ψ| + (1−pp)·I/d.

These operator facts are taken as given; the theorems prove algebraic identities between the resulting real expressions.
-/

open Real

namespace WernerAndIsotropicStatesEigenvaluesTwo

/-- Setting V = +1 in the Werner state gives its eigenvalue on the symmetric subspace, which simplifies to (1 + fs)/(d(d + 1)). -/
theorem werner_eigenvalue_symmetric (d fs : ℝ) (hd : 0 < d) (hne : d * (d ^ 2 - 1) ≠ 0) :
    (d - fs + (d * fs - 1)) / (d * (d ^ 2 - 1)) = (1 + fs) / (d * (d + 1)) := by
  grind

/-- Setting V = −1 in the Werner state gives its eigenvalue on the antisymmetric subspace, which simplifies to (1 − fs)/(d(d − 1)). -/
theorem werner_eigenvalue_antisymmetric (d fs : ℝ) (hd : 0 < d) (hne : d * (d ^ 2 - 1) ≠ 0) (hne1 : d * (d - 1) ≠ 0) :
    (d - fs - (d * fs - 1)) / (d * (d ^ 2 - 1)) = (1 - fs) / (d * (d - 1)) := by
  grind

/-- For an isotropic state with Fs > 0, the coefficients of I and P are related by lam = (1 − pp)/d². -/
theorem isotropic_identity_coefficient (d Fs lam pp : ℝ) (hd : 0 < d) (hFs : 0 < Fs) (hne : d ^ 2 - 1 ≠ 0)
    (elam : lam = (1 - Fs) / (d ^ 2 - 1)) (epp : pp = (d ^ 2 * Fs - 1) / (d ^ 2 - 1)) :
    lam = (1 - pp) / d ^ 2 := by
  subst epp elam
  field_simp
  ring

/-- On the symmetric subspace, the eigenvalue of the reduction operator, 1/d minus that of the Werner state, equals (d − fs)/(d(d + 1)). -/
theorem werner_reduction_eigenvalue_symmetric (d fs : ℝ) (hd : 0 < d) :
    1 / d - (1 + fs) / (d * (d + 1)) = (d - fs) / (d * (d + 1)) := by
  field_simp
  ring

/-- On the antisymmetric subspace, the eigenvalue of the reduction operator, 1/d minus that of the Werner state, equals (d − 2 + fs)/(d(d − 1)). -/
theorem werner_reduction_eigenvalue_antisymmetric (d fs : ℝ) (hd : 0 < d) (hne : d * (d - 1) ≠ 0) :
    1 / d - (1 - fs) / (d * (d - 1)) = (d - 2 + fs) / (d * (d - 1)) := by
  grind

/-- For an isotropic state with Fs > 0, the success probability 4·lam + 2·pp/d of the projection onto two qubits equals ss = 2[2d − 1 + d(d − 2)·Fs]/(d(d² − 1)). -/
theorem isotropic_two_qubit_projection_probability (d Fs lam pp ss : ℝ) (hd : 0 < d) (hFs : 0 < Fs) (hne : d ^ 2 - 1 ≠ 0)
    (hne1 : d * (d ^ 2 - 1) ≠ 0) (elam : lam = (1 - Fs) / (d ^ 2 - 1))
    (epp : pp = (d ^ 2 * Fs - 1) / (d ^ 2 - 1))
    (ess : ss = 2 * (2 * d - 1 + d * (d - 2) * Fs) / (d * (d ^ 2 - 1))) :
    4 * lam + 2 * pp / d = ss := by
  subst ess epp elam
  field_simp
  ring

/-- For an isotropic state with Fs > 0, the teleportation fidelity pp + (1 − pp)/d equals (d·Fs + 1)/(d + 1). -/
theorem isotropic_teleportation_fidelity (d Fs pp : ℝ) (hd : 0 < d) (hFs : 0 < Fs) (hne : d ^ 2 - 1 ≠ 0)
    (epp : pp = (d ^ 2 * Fs - 1) / (d ^ 2 - 1)) :
    pp + (1 - pp) / d = (d * Fs + 1) / (d + 1) := by
  subst epp
  field_simp
  ring

end WernerAndIsotropicStatesEigenvaluesTwo
